import Mathlib

/-!
# Exchange in a hydrogenic model of beryllium: Bessel identities and orbital form factors

Beryllium is modeled by the determinant 1s²2s², with hydrogenic orbitals in the unscreened nuclear charge Z = 4 (atomic units). The local approximation to exchange uses the uniform-gas hole shape −½(3j₁(y)/y)², where y is the Fermi wave number times the distance between two electrons; sj0 and sj1 are the spherical Bessel functions j₀(y) = sin(y)/y and j₁(y) = sin(y)/y² − cos(y)/y.

The determinant's exchange energy is an integral over squared form factors, the Fourier transforms of orbital products: F11 for 1s·1s, F22 for 2s·2s and F12 for 1s·2s. Here q is the wave number divided by Z. The closed forms of the form factors are taken as given, as is the three-dimensional transform 8πa/(a²+q²)² of exp(−ax), where x is Z times the radius. The variables ua and ub are a²/(a²+q²) at a = 1 and a = 3/2, respectively.
-/

open Real

namespace ExchangeInAHydrogenicModelOf

/-- For y > 0, the derivative of j₀² + j₁² with respect to y is −4j₁²/y. -/
theorem deriv_spherical_bessel_square_sum (y sj1 : ℝ) (hy : 0 < y) (esj1 : sj1 = sin y / y ^ 2 - cos y / y) :
    deriv (fun y ↦ (sin y / y) ^ 2 + (sin y / y ^ 2 - cos y / y) ^ 2) y = (-4) * sj1 ^ 2 / y := by
  subst esj1
  have hder : HasDerivAt (fun y ↦ (sin y / y) ^ 2 + (sin y / y ^ 2 - cos y / y) ^ 2) _ y :=
    (((hasDerivAt_id' _).sin.fun_div (hasDerivAt_id' _) (by positivity)).fun_pow 2).fun_add ((((hasDerivAt_id' _).sin.fun_div ((hasDerivAt_id' _).fun_pow 2) (by positivity)).fun_sub ((hasDerivAt_id' _).cos.fun_div (hasDerivAt_id' _) (by positivity))).fun_pow 2)
  rw [hder.deriv]
  grind

/-- For y > 0, the derivative of y(j₀² + j₁²) with respect to y is j₀² − 3j₁². -/
theorem deriv_y_mul_spherical_bessel_square_sum (y sj0 sj1 : ℝ) (hy : 0 < y) (esj0 : sj0 = sin y / y)
    (esj1 : sj1 = sin y / y ^ 2 - cos y / y) :
    deriv (fun y ↦ y * ((sin y / y) ^ 2 + (sin y / y ^ 2 - cos y / y) ^ 2)) y = sj0 ^ 2 - 3 * sj1 ^ 2 := by
  subst esj1 esj0
  have hder : HasDerivAt (fun y ↦ y * ((sin y / y) ^ 2 + (sin y / y ^ 2 - cos y / y) ^ 2)) _ y :=
    (hasDerivAt_id' _).fun_mul ((((hasDerivAt_id' _).sin.fun_div (hasDerivAt_id' _) (by positivity)).fun_pow 2).fun_add ((((hasDerivAt_id' _).sin.fun_div ((hasDerivAt_id' _).fun_pow 2) (by positivity)).fun_sub ((hasDerivAt_id' _).cos.fun_div (hasDerivAt_id' _) (by positivity))).fun_pow 2))
  rw [hder.deriv]
  grind

/-- For q > 0, the expression 8πa/(a² + q²)², taken at a = 2 and divided by π, equals the 1s form factor 16/(4 + q²)². -/
theorem form_factor_1s_eq_transform_at_two_div_pi (q F11 : ℝ) (hq : 0 < q) (eF11 : F11 = 16 / (4 + q ^ 2) ^ 2) :
    8 * π * 2 / (2 ^ 2 + q ^ 2) ^ 2 / π = F11 := by
  subst eF11
  field_simp
  ring

/-- For q > 0, the 2s form factor (1 − q²)(1 − 2q²)/(1 + q²)⁴ equals 2ua² − 7ua³ + 6ua⁴, where ua = 1/(1 + q²). -/
theorem form_factor_2s_as_polynomial (q F22 ua : ℝ) (hq : 0 < q)
    (eF22 : F22 = (1 - q ^ 2) * (1 - 2 * q ^ 2) / (1 + q ^ 2) ^ 4)
    (eua : ua = 1 / (1 + q ^ 2)) :
    F22 = 2 * ua ^ 2 - 7 * ua ^ 3 + 6 * ua ^ 4 := by
  subst eua eF22
  field_simp
  ring

/-- For q > 0, the 1s–2s form factor 4√2·q²/(9/4 + q²)³ equals (64√2/81)(ub² − ub³), where ub = (9/4)/(9/4 + q²). -/
theorem form_factor_1s_2s_as_polynomial (q F12 ub : ℝ) (hq : 0 < q) (eF12 : F12 = 4 * √2 * q ^ 2 / (9 / 4 + q ^ 2) ^ 3)
    (eub : ub = 9 / 4 / (9 / 4 + q ^ 2)) :
    F12 = 64 * √2 * (ub ^ 2 - ub ^ 3) / 81 := by
  subst eub eF12
  field_simp
  ring

end ExchangeInAHydrogenicModelOf
